import Mathlib

/-!
# Diffusion modes of a solute in a rinsed resist trench

A resist trench of depth h holds liquid at rest with a solute that diffuses with constant coefficient D. The walls and floor neither pass nor bind solute, the initial concentration is uniform, and the mouth is held at zero concentration. The variable s = z/h is the scaled height above the floor (s = 0 at the floor, s = 1 at the mouth), and th = Dt/h² is the scaled time. The concentration is a sum of modes cos(λₙs)·exp(−λₙ²·th) with λₙ = (2n+1)π/2. The mode index n takes the values 0, 1, 2, … in this sum; in the theorems it is any real number. Mode n decays at the rate (2n+1)²/τ, where τ = 4h²/(π²D) is the time constant of the slowest mode, n = 0.
-/

open Real

namespace DiffusionModesOfASoluteIn

/-- For th > 0, one plus the derivative of the mode cos(λₙs)·exp(−λₙ²·th) with respect to s at s = 0 equals one. That is, the mode has zero slope at the floor. -/
theorem mode_slope_vanishes_at_floor (th n : ℝ) (hth : 0 < th) :
    1 + deriv (fun s ↦ cos ((2 * n + 1) * π / 2 * s) * exp ((-((2 * n + 1) * π / 2) ^ 2) * th)) 0 = 1 := by
  have hder : HasDerivAt (fun s ↦ cos ((2 * n + 1) * π / 2 * s) * exp ((-((2 * n + 1) * π / 2) ^ 2) * th)) _ 0 :=
    ((hasDerivAt_id' _).const_mul ((2 * n + 1) * π / 2)).cos.mul_const (exp ((-((2 * n + 1) * π / 2) ^ 2) * th))
  rw [hder.deriv]
  norm_num

/-- The difference (2n+1)² − 1 between the decay rates of mode n and the slowest mode, in units of 1/τ, equals 4n(n+1). -/
theorem mode_decay_rate_excess_identity (n : ℝ) :
    (2 * n + 1) ^ 2 - 1 = 4 * n * (n + 1) := by
  ring

end DiffusionModesOfASoluteIn
